import Mathlib

/-!
# Nucleation of a disilicide from an alloyed monosilicide

A disilicide nucleates by MSi + Si → MSi₂ from a large, ideally mixed reservoir of nM moles MSi and nA moles ASi; y = nA/(nM+nA). A nucleus of linear size ℓ has area ca·ℓ², volume cb·ℓ³, interface energy per area sig and molar volume Vm. Elastic energy is neglected, and lstar is the critical size. Nucleation starts when g, the Gibbs energy released per mole of disilicide, reaches a fixed value.

If metal A stays out of the disilicide, the nucleation temperature obeys T(y)/T₀ = 1/(1+r·ln(1−y)). Here T₀ is its value without A, and r = R/ΔS is the gas constant divided by the pure reaction's constant, positive entropy change. If A enters and mixes ideally, its metal fraction x in the nucleus obeys x/(1−x) = q·y/(1−y), where q is the partition ratio. These two relations are taken as given.
-/

open Real

namespace NucleationOfADisilicideFromAn

/-- At the size lstar = 2·ca·sig·Vm/(3·cb·g), the work of forming the nucleus, its interface term minus its volume term, equals 4·ca³·sig³·Vm²/(27·cb²·g²). -/
theorem work_of_formation_at_critical_size (ca cb sig Vm g lstar : ℝ) (hca : 0 < ca) (hcb : 0 < cb) (hsig : 0 < sig) (hVm : 0 < Vm)
    (hg : 0 < g) (elstar : lstar = 2 * ca * sig * Vm / (3 * cb * g)) :
    ca * sig * lstar ^ 2 - cb * lstar ^ 3 * g / Vm = 4 * ca ^ 3 * sig ^ 3 * Vm ^ 2 / (27 * cb ^ 2 * g ^ 2) := by
  subst elstar
  field_simp
  ring

/-- The derivative of nM·ln(nM/(nM+nA)) + nA·ln(nA/(nM+nA)), the ideal mixing entropy divided by −R, with respect to nM at fixed nA is the logarithm of the mole fraction of MSi. -/
theorem mixing_term_derivative_eq_log_fraction (nM nA : ℝ) (hnM : 0 < nM) (hnA : 0 < nA) :
    deriv (fun nM ↦ nM * log (nM / (nM + nA)) + nA * log (nA / (nM + nA))) nM = log (nM / (nM + nA)) := by
  have hder : HasDerivAt (fun nM ↦ nM * log (nM / (nM + nA)) + nA * log (nA / (nM + nA))) _ nM :=
    ((hasDerivAt_id' _).fun_mul (((hasDerivAt_id' _).fun_div ((hasDerivAt_id' _).add_const nA) (by positivity)).log (by positivity))).fun_add ((((hasDerivAt_const _ nA).fun_div ((hasDerivAt_id' _).add_const nA) (by positivity)).log (by positivity)).const_mul nA)
  rw [hder.deriv]
  field_simp
  ring

/-- With no A in the disilicide, the relative nucleation temperature 1/(1 + r·ln(1−y)) has derivative r with respect to y at y = 0. -/
theorem initial_slope_of_relative_nucleation_temperature (r : ℝ) (hr : 0 < r) (hne : 1 + r * log (1 - 0) ≠ 0) :
    deriv (fun y ↦ 1 / (1 + r * log (1 - y))) 0 = r := by
  have hder : HasDerivAt (fun y ↦ 1 / (1 + r * log (1 - y))) _ 0 :=
    (hasDerivAt_const _ 1).fun_div (((((hasDerivAt_id' _).const_sub 1).log (by positivity)).const_mul r).const_add 1) (by positivity)
  rw [hder.deriv]
  norm_num

/-- If A has the metal fraction x = q·y/(1−y+q·y) in the nucleus, the ratio (1−y)/(1−x) of the fraction of M in the monosilicide to that in the nucleus equals 1 − (1−q)·y, provided the denominators are nonzero. -/
theorem host_metal_fraction_ratio_with_partitioning (q y : ℝ) (hq : 0 < q) (hy : 0 < y) (hne : 1 - q * y / (1 - y + q * y) ≠ 0)
    (hne1 : 1 - y + q * y ≠ 0) :
    (1 - y) / (1 - q * y / (1 - y + q * y)) = 1 - (1 - q) * y := by
  grind

end NucleationOfADisilicideFromAn
